import Mathlib

/-!
# Two-photon decay of the 2s level of a hydrogen-like ion

A nonrelativistic hydrogen-like ion with Hamiltonian H decays by 2s → 1s + 2γ, treated in the electric-dipole approximation and lowest-order perturbation theory (ħ = c = 1, Heaviside–Lorentz units). The photon frequencies are w1 and w2, al is the fine-structure constant (e² = 4π·al), and Vol is the quantisation volume. The amplitude is Mamp·(ε₁·ε₂)·T, with polarisation vectors ε₁, ε₂, T = Σᵢ⟨1s|rᵢ(G₁ + G₂)rᵢ|2s⟩, G₁ = (H − E₂ₛ + w1)⁻¹ and G₂ likewise with w2. Passing from momentum to coordinate matrix elements contributes the factor −w1·w2 to Mamp, and rotational invariance contributes 1/3.

Expanded in Sturmian functions, the G₁ part of T is a series whose nth term is a rational function of n times qⁿ. With k = ½√(1 + 3·w1/(w1 + w2)), the ratio is q = (1 − k)(1 − 2k)/((1 + k)(1 + 2k)). Physically ½ < k < 1, where qabs is |q|.
-/

open Real

namespace TwoPhotonDecayOfTheS

/-- For positive frequencies, al and Vol, the amplitude coefficient Mamp = −4π·al/(2·Vol·√(w1·w2)) · (−w1·w2)/3 simplifies to 4π·al·√(w1·w2)/(6·Vol). -/
theorem two_photon_amplitude_coefficient (w1 w2 al Vol Mamp : ℝ) (hw1 : 0 < w1) (hw2 : 0 < w2) (hal : 0 < al) (hVol : 0 < Vol)
    (eMamp : Mamp = (-(4 * π * al)) / (2 * Vol * √(w1 * w2)) * ((-w1) * w2) / 3) :
    Mamp = 4 * π * al * √(w1 * w2) / (6 * Vol) := by
  subst eMamp
  field_simp
  rw [Real.sq_sqrt (by positivity)]
  ring

/-- The product of Mamp², the golden-rule factor 2π, the factor 1/2 for identical photons and the mode densities Vol²·w1²·w2²/(2π)⁶ equals al²·w1³·w2³/(144π³), which is independent of the quantisation volume. -/
theorem golden_rule_differential_rate_prefactor (w1 w2 al Vol Mamp : ℝ) (hw1 : 0 < w1) (hw2 : 0 < w2) (hal : 0 < al) (hVol : 0 < Vol)
    (eMamp : Mamp = (-(4 * π * al)) / (2 * Vol * √(w1 * w2)) * ((-w1) * w2) / 3) :
    1 / 2 * 2 * π * Mamp ^ 2 * Vol ^ 2 * w1 ^ 2 * w2 ^ 2 / (2 * π) ^ 6 = al ^ 2 * w1 ^ 3 * w2 ^ 3 / (144 * π ^ 3) := by
  subst eMamp
  field_simp
  rw [Real.sq_sqrt (by positivity)]
  ring

/-- For k > 0, the quantity qabs = (1 − k)(2k − 1)/((1 + k)(1 + 2k)) equals (3 − 2k − 1/k)/(3 + 2k + 1/k). -/
theorem sturmian_ratio_in_terms_of_two_k_plus_inverse_k (k qabs : ℝ) (hk : 0 < k)
    (eqabs : qabs = (1 - k) * (2 * k - 1) / ((1 + k) * (1 + 2 * k))) :
    qabs = (3 - 2 * k - 1 / k) / (3 + 2 * k + 1 / k) := by
  subst eqabs
  field_simp
  ring

end TwoPhotonDecayOfTheS
